import Mathlib

/-!
# Astigmatism stroke of a clamped electrostatic membrane mirror

A circular membrane mirror of radius b, clamped at its rim under uniform tension T (force per length), has a concentric pupil of radius a. Two opposite quarter sectors of the ring a < r < b carry the electrostatic pressure p. The deflection obeys T∇²w = −P, with P the local pressure (static load, small slopes, no bending stiffness). The ring profile of its cos 2φ component is taken as given:
u(r) = p/(2πT)·r²·[ln(b/r) − (a⁴/r⁴ − a⁴/b⁴)/4].
The astigmatism stroke, this component's amplitude at the pupil edge, is Asym = p·a²·Lam/(2πT), where Lam = ln(b/a) − (1 − a⁴/b⁴)/4.
A wrong attempt violates the clamp by assuming the profile Bsym·r²/b² over the whole membrane. Minimising the energy then gives the rim amplitude Bsym = p·b²·(1 − a⁴/b⁴)/(4πT).
-/

open Real

namespace AstigmatismStrokeOfAClampedElectrostatic

/-- The ring profile u(r) is zero at the clamped rim r = b. -/
theorem ring_profile_vanishes_at_rim (a b p T : ℝ) (ha : 0 < a) (hb : 0 < b) (hp : 0 < p) (hT : 0 < T) :
    p / (2 * π * T) * b ^ 2 * (log (b / b) - (a ^ 4 / b ^ 4 - a ^ 4 / b ^ 4) / 4) = 0 := by
  norm_num

/-- At the pupil edge r = a, the ring profile u(r) equals the stroke Asym = p·a²·Lam/(2πT). -/
theorem ring_profile_at_pupil_edge_eq_stroke (a b p T Lam Asym : ℝ) (ha : 0 < a) (hb : 0 < b) (hp : 0 < p) (hT : 0 < T)
    (eLam : Lam = log (b / a) - (1 - a ^ 4 / b ^ 4) / 4)
    (eAsym : Asym = p * a ^ 2 * Lam / (2 * π * T)) :
    p / (2 * π * T) * a ^ 2 * (log (b / a) - (a ^ 4 / a ^ 4 - a ^ 4 / b ^ 4) / 4) = Asym := by
  subst eAsym eLam
  field_simp

/-- For nonzero Asym and Lam, the wrong attempt's amplitude at the pupil edge, (a²/b²)·Bsym, divided by the stroke Asym equals (1 − a⁴/b⁴)/(2·Lam), which contains neither the pressure nor the tension. -/
theorem ratio_of_wrong_to_correct_stroke (a b p T Lam Asym Bsym : ℝ) (ha : 0 < a) (hb : 0 < b) (hp : 0 < p) (hT : 0 < T)
    (hne : Asym ≠ 0) (hne1 : 2 * Lam ≠ 0)
    (eLam : Lam = log (b / a) - (1 - a ^ 4 / b ^ 4) / 4)
    (eAsym : Asym = p * a ^ 2 * Lam / (2 * π * T))
    (eBsym : Bsym = p * b ^ 2 * (1 - a ^ 4 / b ^ 4) / (4 * π * T)) :
    a ^ 2 / b ^ 2 * Bsym / Asym = (1 - a ^ 4 / b ^ 4) / (2 * Lam) := by
  subst eBsym eAsym eLam
  field_simp
  ring

end AstigmatismStrokeOfAClampedElectrostatic
